import Mathlib

/-!
# Desorption rate, readsorption conductance and wall inventory of water from purge tail pressures

Water desorbs from a wall with first-order rate constant k, readsorbs through a linear conductance q, and is removed at volumetric rate S (q and S are volumes per time). The gas is ideal, well mixed, at wall temperature T and stores negligible water. No water enters, and k and q are independent of coverage and S. The water pressure then decays with time constant τ, where y = Sτ = (S + q)/k.

Two runs have removal rates s1, s2 and y-values y1, y2, from which k = (s2 − s1)/(y2 − y1) and q = (s2·y1 − s1·y2)/(y2 − y1) are inferred.

Within one run, p1 and p2 are the first and second pressure readings, Δt apart. With L = ln(p1/p2), τ = Δt/L. The wall inventory at the first reading, N = y·p1/(k_B·T) molecules, is proportional to p1/L at fixed S, Δt and T.
-/

open Real

namespace DesorptionRateReadsorptionConductanceAndWall

/-- If the two runs have distinct values y1 = (s1 + q)/k and y2 = (s2 + q)/k, then (s2 − s1)/(y2 − y1) equals the desorption rate constant k. -/
theorem two_run_inversion_recovers_desorption_rate (s1 s2 q k : ℝ) (hs1 : 0 < s1) (hs2 : 0 < s2) (hq : 0 < q) (hk : 0 < k)
    (hne : (s2 + q) / k - (s1 + q) / k ≠ 0) :
    (s2 - s1) / ((s2 + q) / k - (s1 + q) / k) = k := by
  grind

/-- If the two runs have distinct values y1 = (s1 + q)/k and y2 = (s2 + q)/k, then (s2·y1 − s1·y2)/(y2 − y1) equals the readsorption conductance q. -/
theorem two_run_inversion_recovers_readsorption_conductance (s1 s2 q k : ℝ) (hs1 : 0 < s1) (hs2 : 0 < s2) (hq : 0 < q) (hk : 0 < k)
    (hne : (s2 + q) / k - (s1 + q) / k ≠ 0) :
    (s2 * (s1 + q) / k - s1 * (s2 + q) / k) / ((s2 + q) / k - (s1 + q) / k) = q := by
  grind

/-- For y1 ≠ y2, the derivative of the inferred desorption rate constant (s2 − s1)/(y2 − y1) with respect to y1 is (s2 − s1)/(y2 − y1)². -/
theorem deriv_inferred_desorption_rate_wrt_y1 (s1 s2 y1 y2 : ℝ) (hs1 : 0 < s1) (hs2 : 0 < s2) (hy1 : 0 < y1) (hy2 : 0 < y2)
    (hne : y2 - y1 ≠ 0) (hne1 : (y2 - y1) ^ 2 ≠ 0) :
    deriv (fun y1 ↦ (s2 - s1) / (y2 - y1)) y1 = (s2 - s1) / (y2 - y1) ^ 2 := by
  have hder : HasDerivAt (fun y1 ↦ (s2 - s1) / (y2 - y1)) _ y1 :=
    (hasDerivAt_const _ (s2 - s1)).fun_div ((hasDerivAt_id' _).const_sub y2) hne
  rw [hder.deriv]
  ring

/-- For y1 ≠ y2, the derivative of the inferred readsorption conductance q = (s2·y1 − s1·y2)/(y2 − y1) with respect to y1 is (s2 + q)/(y2 − y1). -/
theorem deriv_inferred_conductance_wrt_y1 (s1 s2 y1 y2 : ℝ) (hs1 : 0 < s1) (hs2 : 0 < s2) (hy1 : 0 < y1) (hy2 : 0 < y2)
    (hne : y2 - y1 ≠ 0) :
    deriv (fun y1 ↦ (s2 * y1 - s1 * y2) / (y2 - y1)) y1 = (s2 + (s2 * y1 - s1 * y2) / (y2 - y1)) / (y2 - y1) := by
  have hder : HasDerivAt (fun y1 ↦ (s2 * y1 - s1 * y2) / (y2 - y1)) _ y1 :=
    (((hasDerivAt_id' _).const_mul s2).sub_const (s1 * y2)).fun_div ((hasDerivAt_id' _).const_sub y2) hne
  rw [hder.deriv]
  field_simp
  ring

/-- For y1 ≠ y2, the derivative of the inferred readsorption conductance q = (s2·y1 − s1·y2)/(y2 − y1) with respect to y2 is −(s1 + q)/(y2 − y1). -/
theorem deriv_inferred_conductance_wrt_y2 (s1 s2 y1 y2 : ℝ) (hs1 : 0 < s1) (hs2 : 0 < s2) (hy1 : 0 < y1) (hy2 : 0 < y2)
    (hne : y2 - y1 ≠ 0) :
    deriv (fun y2 ↦ (s2 * y1 - s1 * y2) / (y2 - y1)) y2 = (-(s1 + (s2 * y1 - s1 * y2) / (y2 - y1))) / (y2 - y1) := by
  have hder : HasDerivAt (fun y2 ↦ (s2 * y1 - s1 * y2) / (y2 - y1)) _ y2 :=
    (((hasDerivAt_id' _).const_mul s1).const_sub (s2 * y1)).fun_div ((hasDerivAt_id' _).sub_const y1) hne
  rw [hder.deriv]
  field_simp
  ring

/-- For L = ln(p1/p2) ≠ 0, the factor p1/L of the inferred wall inventory has logarithmic derivative ∂ln(p1/L)/∂ln p1 = 1 − 1/L with respect to the first reading. -/
theorem inventory_factor_log_deriv_wrt_first_reading (p1 p2 : ℝ) (hp1 : 0 < p1) (hp2 : 0 < p2) (hne : log (p1 / p2) ≠ 0) :
    p1 * deriv (fun p1 ↦ p1 / log (p1 / p2)) p1 * log (p1 / p2) / p1 = 1 - 1 / log (p1 / p2) := by
  have hder : HasDerivAt (fun p1 ↦ p1 / log (p1 / p2)) _ p1 :=
    (hasDerivAt_id' _).fun_div (((hasDerivAt_id' _).div_const p2).log (by positivity)) hne
  rw [hder.deriv]
  field_simp

/-- For L = ln(p1/p2) ≠ 0, the factor p1/L of the inferred wall inventory has logarithmic derivative ∂ln(p1/L)/∂ln p2 = 1/L with respect to the second reading. -/
theorem inventory_factor_log_deriv_wrt_second_reading (p1 p2 : ℝ) (hp1 : 0 < p1) (hp2 : 0 < p2) (hne : log (p1 / p2) ≠ 0) :
    p2 * deriv (fun p2 ↦ p1 / log (p1 / p2)) p2 * log (p1 / p2) / p1 = 1 / log (p1 / p2) := by
  have hder : HasDerivAt (fun p2 ↦ p1 / log (p1 / p2)) _ p2 :=
    (hasDerivAt_const _ p1).fun_div (((hasDerivAt_const _ p1).fun_div (hasDerivAt_id' _) (by positivity)).log (by positivity)) hne
  rw [hder.deriv]
  field_simp
  ring

end DesorptionRateReadsorptionConductanceAndWall
